import Mathlib

/-!
# Current decay of an arc against a reverse voltage, with first-order error propagation

An arc with constant voltage Ua lies in a loop with constant inductance Ls and no resistance or capacitance. At time t = 0 the current is Is, and the supply is replaced by a constant reverse voltage Ur. Both voltages oppose the current; Ls, Is, Ua and Ur are taken positive. The current falls linearly to zero at τ = Φ/(Ua + Ur), where Φ = Ls·Is is the initial flux linkage. The arc receives the fraction f = Ua/(Ua + Ur) of the stored energy.

Φ and Ua are fitted to measured decay times, each shot having the residual r = 1 − τ(Ua + Ur)/Φ. The symbols ek, vv and pp are the relative errors of the shot's decay time, of Ua and of Φ. The parameter x scales all three errors together, with x = 0 giving the true values.
-/

open Real

namespace CurrentDecayOfAnArcAgainst

/-- The linear current i(t) = Is·(1 − t/τ), with τ = Ls·Is/(Ua + Ur), has the time derivative −(Ua + Ur)/Ls, as Kirchhoff's voltage law requires while the arc conducts. -/
theorem linear_current_decay_satisfies_loop_equation (Ls Is Ua Ur t : ℝ) (hLs : 0 < Ls) (hIs : 0 < Is) (hUa : 0 < Ua) (hUr : 0 < Ur)
    (ht : 0 < t) :
    deriv (fun t ↦ Is * (1 - t / (Ls * Is / (Ua + Ur)))) t = (-(Ua + Ur)) / Ls := by
  have hder : HasDerivAt (fun t ↦ Is * (1 - t / (Ls * Is / (Ua + Ur)))) _ t :=
    (((hasDerivAt_id' _).div_const (Ls * Is / (Ua + Ur))).const_sub 1).const_mul Is
  rw [hder.deriv]
  field_simp

/-- When the true decay time, arc voltage and flux linkage are multiplied by 1 + x·ek, 1 + x·vv and 1 + x·pp respectively, the derivative of the residual with respect to x at x = 0 is −(ek + f·vv − pp), where f = Ua/(Ua + Ur). -/
theorem residual_first_order_in_relative_errors (Ua Ur ek vv pp : ℝ) (hUa : 0 < Ua) (hUr : 0 < Ur) (hne : (Ua + Ur) * (1 + 0 * pp) ≠ 0) :
    deriv (fun x ↦ 1 - (1 + x * ek) * (Ua * (1 + x * vv) + Ur) / ((Ua + Ur) * (1 + x * pp))) 0 = -(ek + vv * Ua / (Ua + Ur) - pp) := by
  have hder : HasDerivAt (fun x ↦ 1 - (1 + x * ek) * (Ua * (1 + x * vv) + Ur) / ((Ua + Ur) * (1 + x * pp))) _ 0 :=
    (((((hasDerivAt_id' _).mul_const ek).const_add 1).fun_mul (((((hasDerivAt_id' _).mul_const vv).const_add 1).const_mul Ua).add_const Ur)).fun_div ((((hasDerivAt_id' _).mul_const pp).const_add 1).const_mul (Ua + Ur)) (by positivity)).const_sub 1
  rw [hder.deriv]
  field_simp
  ring

/-- At fixed reverse voltage, the arc's energy fraction f = Ua/(Ua + Ur) satisfies Ua·d(ln f)/dUa = 1 − f. To first order, the relative change in f is thus 1 − f times the relative change in the arc voltage. -/
theorem energy_fraction_relative_sensitivity_to_arc_voltage (Ua Ur : ℝ) (hUa : 0 < Ua) (hUr : 0 < Ur) :
    Ua * deriv (fun Ua ↦ log (Ua / (Ua + Ur))) Ua = 1 - Ua / (Ua + Ur) := by
  have hder : HasDerivAt (fun Ua ↦ log (Ua / (Ua + Ur))) _ Ua :=
    ((hasDerivAt_id' _).fun_div ((hasDerivAt_id' _).add_const Ur) (by positivity)).log (by positivity)
  rw [hder.deriv]
  field_simp

end CurrentDecayOfAnArcAgainst
